import Mathlib

/-!
# GeO escape through a capping layer: face transfer conditions and time lag with loss

GeO diffuses with constant diffusivity D through an initially empty planar cap of thickness L on GeO₂/Ge. Here x is position divided by L (base 0, top 1), and s is the Laplace variable of the scaled time Dt/L².

With finite transfer rates, the flux k(C₀−C) enters the base and hC leaves the top (C: concentration, C₀: source concentration). Then a = D/(kL), b = D/(hL) and p = √s. The transform of C/C₀ is the profile f(x) = sinh(p(1−x))/p + b·cosh(p(1−x)) times the transformed escaping flux, which is 1/(s·Gab) in units of DC₀/L.

With the face concentrations instead fixed at C₀ and 0 and a loss term −rC inside the cap, p = √(s+φ²) with φ = L√(r/D), and sinh(p)/p replaces Gab. Its logarithmic s-derivative at s = 0, where p = φ, is lagP, the escape time lag in units of L²/D.
-/

open Real

namespace GeoEscapeThroughACappingLayer

/-- For positive p and b, the profile f satisfies the transfer condition at the top of the cap, f(1) + b·f′(1) = 0, written here with 1 added to both sides. -/
theorem profile_satisfies_top_transfer_condition (p b : ℝ) (hp : 0 < p) (hb : 0 < b) :
    sinh (p * (1 - 1)) / p + b * cosh (p * (1 - 1)) + b * deriv (fun x ↦ sinh (p * (1 - x)) / p + b * cosh (p * (1 - x))) 1 + 1 = 1 := by
  have hder : HasDerivAt (fun x ↦ sinh (p * (1 - x)) / p + b * cosh (p * (1 - x))) _ 1 :=
    ((((hasDerivAt_id' _).const_sub 1).const_mul p).sinh.div_const p).fun_add ((((hasDerivAt_id' _).const_sub 1).const_mul p).cosh.const_mul b)
  rw [hder.deriv]
  simp only [Real.sinh_eq, Real.cosh_eq, Real.tanh_eq_sinh_div_cosh]
  field_simp
  ring

/-- For positive p, a and b, the combination f(0) − a·f′(0) in the transfer condition at the base equals Gab = sinh(p)/p + (a+b)·cosh(p) + a·b·p·sinh(p). -/
theorem base_transfer_expression_eq_flux_denominator_factor (p a b Gab : ℝ) (hp : 0 < p) (ha : 0 < a) (hb : 0 < b)
    (eGab : Gab = sinh p / p + (a + b) * cosh p + a * b * p * sinh p) :
    sinh (p * (1 - 0)) / p + b * cosh (p * (1 - 0)) - a * deriv (fun x ↦ sinh (p * (1 - x)) / p + b * cosh (p * (1 - x))) 0 = Gab := by
  subst eGab
  have hder : HasDerivAt (fun x ↦ sinh (p * (1 - x)) / p + b * cosh (p * (1 - x))) _ 0 :=
    ((((hasDerivAt_id' _).const_sub 1).const_mul p).sinh.div_const p).fun_add ((((hasDerivAt_id' _).const_sub 1).const_mul p).cosh.const_mul b)
  rw [hder.deriv]
  field_simp
  ring

/-- For positive p, the derivative of ln(sinh(p)/p) with respect to p, divided by 2p, equals lagP = (coth(p) − 1/p)/(2p). At p = φ this is the expression for the scaled time lag of a cap that consumes GeO. -/
theorem log_derivative_eq_lag_with_loss (p lagP : ℝ) (hp : 0 < p) (elagP : lagP = (cosh p / sinh p - 1 / p) / (2 * p)) :
    deriv (fun p ↦ log (sinh p / p)) p / (2 * p) = lagP := by
  subst elagP
  have hder : HasDerivAt (fun p ↦ log (sinh p / p)) _ p :=
    ((hasDerivAt_id' _).sinh.fun_div (hasDerivAt_id' _) (by positivity)).log (by positivity)
  rw [hder.deriv]
  field_simp

end GeoEscapeThroughACappingLayer
